import Mathlib

/-!
# Derivatives of a screened Coulomb potential for the spin-orbit constant of a sodium model

The valence electron of sodium is modelled, in atomic units, by the assumed screened Coulomb potential energy V = −[1 + (q − 1)·exp(−r/b)]/r. Here r is the distance from the nucleus, b is the screening length and q is the nuclear charge number (11 for sodium). In the theorems r, b and q are arbitrary positive real numbers.

The spin-orbit interaction is ξ(r) l·s, with ξ = (α²/2)·(1/r)·∂V/∂r, where α is the fine-structure constant and l and s are the orbital and spin angular momenta. The spin-orbit constant of a level is the average of ξ over its radial density. A change of b alters both ξ and the potential that determines the orbital. To first order, the level's energy shifts by the average of ∂V/∂b times the change in b.
-/

open Real

namespace DerivativesOfAScreenedCoulombPotential

/-- The derivative of V with respect to r, divided by r, equals [1 + (q − 1)(1 + r/b)·exp(−r/b)]/r³. This is the spin-orbit function ξ without its factor α²/2. -/
theorem radial_derivative_of_screened_potential_div_radius (r b q : ℝ) (hr : 0 < r) (hb : 0 < b) (hq : 0 < q) :
    deriv (fun r ↦ (-(1 + (q - 1) * exp ((-r) / b))) / r) r / r = (1 + (q - 1) * (1 + r / b) * exp ((-r) / b)) / r ^ 3 := by
  have hder : HasDerivAt (fun r ↦ (-(1 + (q - 1) * exp ((-r) / b))) / r) _ r :=
    ((((hasDerivAt_id' _).fun_neg.div_const b).exp.const_mul (q - 1)).const_add 1).fun_neg.fun_div (hasDerivAt_id' _) (by positivity)
  rw [hder.deriv]
  ring

/-- At fixed r and q, the bracket 1 + (q − 1)(1 + r/b)·exp(−r/b) in the spin-orbit function ξ has the derivative (q − 1)·r²·exp(−r/b)/b³ with respect to the screening length b. -/
theorem spin_orbit_bracket_derivative_wrt_screening_length (r b q : ℝ) (hr : 0 < r) (hb : 0 < b) (hq : 0 < q) :
    deriv (fun b ↦ 1 + (q - 1) * (1 + r / b) * exp ((-r) / b)) b = (q - 1) * r ^ 2 * exp ((-r) / b) / b ^ 3 := by
  have hder : HasDerivAt (fun b ↦ 1 + (q - 1) * (1 + r / b) * exp ((-r) / b)) _ b :=
    (((((hasDerivAt_const _ r).fun_div (hasDerivAt_id' _) (by positivity)).const_add 1).const_mul (q - 1)).fun_mul ((hasDerivAt_const _ (-r)).fun_div (hasDerivAt_id' _) (by positivity)).exp).const_add 1
  rw [hder.deriv]
  ring

/-- At fixed r and q, the potential energy V has the derivative −(q − 1)·exp(−r/b)/b² with respect to the screening length b. -/
theorem screened_potential_derivative_wrt_screening_length (r b q : ℝ) (hr : 0 < r) (hb : 0 < b) (hq : 0 < q) :
    deriv (fun b ↦ (-(1 + (q - 1) * exp ((-r) / b))) / r) b = (-(q - 1)) * exp ((-r) / b) / b ^ 2 := by
  have hder : HasDerivAt (fun b ↦ (-(1 + (q - 1) * exp ((-r) / b))) / r) _ b :=
    ((((hasDerivAt_const _ (-r)).fun_div (hasDerivAt_id' _) (by positivity)).exp.const_mul (q - 1)).const_add 1).fun_neg.div_const r
  rw [hder.deriv]
  field_simp
  ring

end DerivativesOfAScreenedCoulombPotential
